import Mathlib

/-!
# Efficiency of a light-emitting diode in the ABC model

The quantum well of a blue InGaN light-emitting diode holds electrons and holes at the same uniform density n. In steady state, all carriers passing through the device recombine in the well, at the total rate Ac·n + Bc·n² + Cc·n³ per volume. The positive coefficients Ac (defect recombination), Bc (radiative recombination) and Cc (Auger recombination) do not depend on n. The internal quantum efficiency is the radiative share of this rate, Bc·n / (Ac + Bc·n + Cc·n²). A fixed fraction of the emitted photons leaves the device, and their mean energy is fixed.

The light output divided by the output at the efficiency peak is p, and ss stands for √p + 1/√p. The dimensionless number Q is Bc/√(Ac·Cc), and rs is the efficiency divided by its peak value.
-/

open Real

namespace EfficiencyOfALightEmittingDiode

/-- The derivative of the internal quantum efficiency with respect to the carrier density n is Bc·(Ac − Cc·n²) / (Ac + Bc·n + Cc·n²)². -/
theorem deriv_internal_quantum_efficiency (Ac Bc Cc n : ℝ) (hAc : 0 < Ac) (hBc : 0 < Bc) (hCc : 0 < Cc) (hn : 0 < n) :
    deriv (fun n ↦ Bc * n / (Ac + Bc * n + Cc * n ^ 2)) n = Bc * (Ac - Cc * n ^ 2) / (Ac + Bc * n + Cc * n ^ 2) ^ 2 := by
  have hder : HasDerivAt (fun n ↦ Bc * n / (Ac + Bc * n + Cc * n ^ 2)) _ n :=
    ((hasDerivAt_id' _).const_mul Bc).fun_div ((((hasDerivAt_id' _).const_mul Bc).const_add Ac).fun_add (((hasDerivAt_id' _).fun_pow 2).const_mul Cc)) (by positivity)
  rw [hder.deriv]
  ring

/-- If the relative efficiency is rs = (Q + 2)/(Q + ss), then rs·ss − 2 equals Q·(1 − rs). -/
theorem relative_efficiency_relation_to_q (p Q ss rs : ℝ) (hp : 0 < p) (hQ : 0 < Q) (ess : ss = √p + 1 / √p)
    (ers : rs = (Q + 2) / (Q + ss)) :
    rs * ss - 2 = Q * (1 - rs) := by
  subst ers ess
  field_simp
  ring

end EfficiencyOfALightEmittingDiode
